import Mathlib

/-!
# Bootstrap gate driver: gate charge, stalled level and rise time

A pull-up transistor's gate is precharged to v − d with the output at zero, then bootstrapped by the rising output e. Here v is the supply voltage and d the threshold of both precharge and pull-up transistors. Constant capacitances p and w connect the gate to the output and to fixed potentials, respectively. Leakage is neglected. Write s = p/w, t = d/v, g = p/(p + w) = s/(1 + s), and m = gv − 2d for the full-swing margin.

The pull-up overdrive is v − 2d − (1 − g)e; the output stalls if this vanishes below the supply. The saturation current is K/2 times the overdrive squared, with gain factor K, and charges the effective output capacitance C. While the pull-up stays saturated, coming within the residual voltage z of the supply takes C/K times 2/(1 − g)·[1/(m + (1 − g)z) − 1/(m + (1 − g)v)].
-/

open Real

namespace BootstrapGateDriverGateChargeStalled

/-- With the gate at voltage v − d + p/(p + w)·e, the gate charge at output voltage e equals its precharge value (p + w)(v − d). -/
theorem bootstrapped_gate_voltage_conserves_charge (p w v d e : ℝ) (hp : 0 < p) (hw : 0 < w) (hv : 0 < v) (hd : 0 < d) (he : 0 < e) :
    (p + w) * (v - d + p / (p + w) * e) - p * e = (p + w) * (v - d) := by
  field_simp
  ring

/-- The output level of zero overdrive as a fraction of the supply, (1 − 2t)/(1 − g) with g = s/(1 + s), equals (1 − 2t)(1 + s). -/
theorem stalled_level_in_terms_of_capacitance_ratio (s t : ℝ) (hs : 0 < s) (ht : 0 < t) (hne : 1 - s / (1 + s) ≠ 0) :
    (1 - 2 * t) / (1 - s / (1 + s)) = (1 - 2 * t) * (1 + s) := by
  field_simp
  ring

/-- At fixed g, v and z, the expression for the saturated rise time multiplied by K/C has derivative −2/(1 − g)³·(1/z² − 1/v²) with respect to the margin m at m = 0. -/
theorem saturated_rise_time_derivative_at_zero_margin (z v g : ℝ) (hz : 0 < z) (hv : 0 < v) (hg : 0 < g) (hne : 1 - g ≠ 0)
    (hne1 : 0 + (1 - g) * z ≠ 0) (hne2 : 0 + (1 - g) * v ≠ 0) (hne3 : (1 - g) ^ 3 ≠ 0) :
    deriv (fun m ↦ 2 / (1 - g) * (1 / (m + (1 - g) * z) - 1 / (m + (1 - g) * v))) 0 = (-2) / (1 - g) ^ 3 * (1 / z ^ 2 - 1 / v ^ 2) := by
  have hder : HasDerivAt (fun m ↦ 2 / (1 - g) * (1 / (m + (1 - g) * z) - 1 / (m + (1 - g) * v))) _ 0 :=
    (((hasDerivAt_const _ 1).fun_div ((hasDerivAt_id' _).add_const ((1 - g) * z)) (by positivity)).fun_sub ((hasDerivAt_const _ 1).fun_div ((hasDerivAt_id' _).add_const ((1 - g) * v)) (by positivity))).const_mul (2 / (1 - g))
  rw [hder.deriv]
  field_simp
  ring

end BootstrapGateDriverGateChargeStalled
